import Mathlib

/-!
# Λ doubling and spin-rotation coupling in pure precession

A diatomic molecule is a rigid rotor with rotational constant B. One electron has fixed orbital quantum number ℓ ≥ 1 (pure precession), and b = √[ℓ(ℓ+1)]. Angular momenta are in units of ħ. Rotation couples a Π state to a Σ⁺ state. Their gap is Δ = E_Π − E_Σ, and D = |Δ|. The total angular momentum is J, and e and f are parity labels.

For singlets, x = J(J+1), treated as a real variable in derivatives. Only the e level of Π couples to Σ⁺, with squared matrix element V² = 2B²b²x. The resulting Λ doubling is E_e − E_f = (Δ/2)[√(1 + 4V²/Δ²) − 1].

For doublets (spin S = 1/2), y = J + 1/2, N is the total angular momentum without spin, and N·S = [J(J+1) − N(N+1) − 3/4]/2. The e levels of ²Σ⁺ have N = J − 1/2.
-/

open Real

namespace DoublingAndSpinRotationCouplingIn

/-- When Σ⁺ lies below Π (Δ = D), the derivative of the singlet Λ doubling with respect to x = J(J+1) at x = 0 is 2B²b²/D. -/
theorem singlet_lambda_doubling_slope_sigma_below_pi (B D b : ℝ) (hB : 0 < B) (hD : 0 < D) (hb : 0 < b) :
    deriv (fun x ↦ D / 2 * (√(1 + 4 * (2 * B ^ 2 * b ^ 2 * x) / D ^ 2) - 1)) 0 = 2 * B ^ 2 * b ^ 2 / D := by
  have hder : HasDerivAt (fun x ↦ D / 2 * (√(1 + 4 * (2 * B ^ 2 * b ^ 2 * x) / D ^ 2) - 1)) _ 0 :=
    (((((((hasDerivAt_id' _).const_mul (2 * B ^ 2 * b ^ 2)).const_mul 4).div_const (D ^ 2)).const_add 1).sqrt (by positivity)).sub_const 1).const_mul (D / 2)
  rw [hder.deriv]
  grind

/-- When Σ⁺ lies above Π (Δ = −D), the derivative of the singlet Λ doubling with respect to x = J(J+1) at x = 0 is −2B²b²/D. -/
theorem singlet_lambda_doubling_slope_sigma_above_pi (B D b : ℝ) (hB : 0 < B) (hD : 0 < D) (hb : 0 < b) (hne : -D ≠ 0) :
    deriv (fun x ↦ (-D) / 2 * (√(1 + 4 * (2 * B ^ 2 * b ^ 2 * x) / D ^ 2) - 1)) 0 = 2 * B ^ 2 * b ^ 2 / (-D) := by
  have hder : HasDerivAt (fun x ↦ (-D) / 2 * (√(1 + 4 * (2 * B ^ 2 * b ^ 2 * x) / D ^ 2) - 1)) _ 0 :=
    (((((((hasDerivAt_id' _).const_mul (2 * B ^ 2 * b ^ 2)).const_mul 4).div_const (D ^ 2)).const_add 1).sqrt (by positivity)).sub_const 1).const_mul ((-D) / 2)
  rw [hder.deriv]
  grind

/-- For an e level of the ²Σ⁺ state, where J(J+1) = (y − 1/2)(y + 1/2) and N(N+1) = y² − y, the expression for N·S equals (y − 1)/2. -/
theorem n_dot_s_for_doublet_sigma_e_levels (y : ℝ) (hy : 0 < y) :
    ((y - 1 / 2) * (y + 1 / 2) - (y ^ 2 - y) - 3 / 4) / 2 = (y - 1) / 2 := by
  ring

end DoublingAndSpinRotationCouplingIn
